import Mathlib

/-!
# Electron flux at the collector edge of a high-injection base

Electrons cross a uniformly doped, quasi-neutral n-p-n base of width W without recombination. In high injection they diffuse with D = 2Dₙ, where Dₙ is the electron diffusion constant. xi = x/W is the depth divided by the base width, 0 at the emitter edge and 1 at the collector edge. The small-signal electron density is divided by its value at the emitter edge. The flux towards the collector is −D/W times the derivative of the density with respect to xi.

The number u is real and positive here, with u² = λW²/D for a signal that grows as exp(λt); a sinusoidal signal would have jω in place of λ. The collector edge either absorbs perfectly (zero density) or lets electrons leave at a finite velocity v, with sr = D/(vW). For equal density at the emitter edge, the static flux is D/W times that density in the first case and 1/(1 + sr) of this in the second.
-/

open Real

namespace ElectronFluxAtTheCollectorEdge

/-- For the density profile sinh(u(1 − xi))/sinh u, which vanishes at the collector edge, the flux into the collector is u/sinh u times its static value. -/
theorem collector_flux_absorbing_edge (u : ℝ) (hu : 0 < u) :
    -deriv (fun xi ↦ sinh (u * (1 - xi)) / sinh u) 1 = u / sinh u := by
  have hder : HasDerivAt (fun xi ↦ sinh (u * (1 - xi)) / sinh u) _ 1 :=
    (((hasDerivAt_id' _).const_sub 1).const_mul u).sinh.div_const (sinh u)
  rw [hder.deriv]
  simp
  ring

/-- The density profile for a finite exit velocity meets its boundary condition: at the collector edge, the flux equals v times the local density. -/
theorem profile_satisfies_exit_velocity_condition (u sr : ℝ) (hu : 0 < u) (hsr : 0 < sr) :
    (-sr) * deriv (fun xi ↦ (sinh (u * (1 - xi)) + sr * u * cosh (u * (1 - xi))) / (sinh u + sr * u * cosh u)) 1 = (sinh (u * (1 - 1)) + sr * u * cosh (u * (1 - 1))) / (sinh u + sr * u * cosh u) := by
  have hder : HasDerivAt (fun xi ↦ (sinh (u * (1 - xi)) + sr * u * cosh (u * (1 - xi))) / (sinh u + sr * u * cosh u)) _ 1 :=
    ((((hasDerivAt_id' _).const_sub 1).const_mul u).sinh.fun_add ((((hasDerivAt_id' _).const_sub 1).const_mul u).cosh.const_mul (sr * u))).div_const (sinh u + sr * u * cosh u)
  rw [hder.deriv]
  simp
  ring

/-- For a finite exit velocity, the flux into the collector is (1 + sr)u/(sinh u + sr u cosh u) times its static value. -/
theorem collector_flux_finite_exit_velocity (u sr : ℝ) (hu : 0 < u) (hsr : 0 < sr) :
    (-(1 + sr)) * deriv (fun xi ↦ (sinh (u * (1 - xi)) + sr * u * cosh (u * (1 - xi))) / (sinh u + sr * u * cosh u)) 1 = (1 + sr) * u / (sinh u + sr * u * cosh u) := by
  have hder : HasDerivAt (fun xi ↦ (sinh (u * (1 - xi)) + sr * u * cosh (u * (1 - xi))) / (sinh u + sr * u * cosh u)) _ 1 :=
    ((((hasDerivAt_id' _).const_sub 1).const_mul u).sinh.fun_add ((((hasDerivAt_id' _).const_sub 1).const_mul u).cosh.const_mul (sr * u))).div_const (sinh u + sr * u * cosh u)
  rw [hder.deriv]
  simp
  ring

end ElectronFluxAtTheCollectorEdge
